import Mathlib

/-!
# Halperin–Lubensky–Ma model: algebraic steps in the one-loop flow and the type I potential

A field ψ with nc complex components in 4−ep dimensions couples with charge e to a vector field. Its potential is r·rho + u·rho²/2, with rho = |ψ|² and rr = −r. For cutoff Λ, the couplings g and v are e² and u divided by 8π²Λ^ep; in the potentials, v stands for u itself. The one-loop flow in the logarithmic length scale l is taken as given: dg/dl = (ep−nc·g/3)g and, for y = v/g, dy/dl = −g[(nc+4)y²−(6+nc/3)y+6]. At tree level, the ordered state's amplitude correlation length ξ and penetration depth λ obey ξ⁻² = r+3u·rho and λ⁻² = 2e²·rho. In three dimensions, assuming uniform ψ (type I limit), integrating out the vector field shifts r and adds −w·s³, with s = |ψ| and w = (2e²)^(3/2)/(6π). For nc = ep = 1, grun is the running g, with initial value gi.
-/

open Real

namespace HalperinLubenskyMaModelAlgebraicSteps

/-- At the charged fixed point g = 3·ep/nc, the one-loop anomalous dimension nc·g/3 of the vector field equals ep. -/
theorem gauge_anomalous_dimension_at_charged_fixed_point (nc ep : ℝ) (hnc : 0 < nc) (hep : 0 < ep) :
    nc * (3 * ep / nc) / 3 = ep := by
  field_simp

/-- For negative r = −rr, the derivative of the tree-level potential −rr·rho + v·rho²/2 with respect to rho vanishes at rho = rr/v. -/
theorem potential_stationary_at_ordered_density (v rr : ℝ) (hv : 0 < v) (hrr : 0 < rr) :
    deriv (fun rho ↦ (-rr) * rho + v * rho ^ 2 / 2) (rr / v) = 0 := by
  have hder : HasDerivAt (fun rho ↦ (-rr) * rho + v * rho ^ 2 / 2) _ (rr / v) :=
    ((hasDerivAt_id' _).const_mul (-rr)).fun_add ((((hasDerivAt_id' _).fun_pow 2).const_mul v).div_const 2)
  rw [hder.deriv]
  grind

/-- In the ordered state, where r = −u·rho, the tree-level expression for λ²/ξ², written with the couplings v and g, equals v/g. -/
theorem squared_length_ratio_eq_coupling_ratio (v g rho : ℝ) (hv : 0 < v) (hg : 0 < g) (hrho : 0 < rho) :
    ((-(v * rho)) + 3 * v * rho) / (2 * g * rho) = v / g := by
  field_simp
  ring

/-- The quadratic (nc + 4)y² − (6 + nc/3)y + 6 in the flow of y = v/g has discriminant (nc² − 180·nc − 540)/9. -/
theorem discriminant_of_coupling_ratio_flow (nc : ℝ) (hnc : 0 < nc) :
    (6 + nc / 3) ^ 2 - 24 * (nc + 4) = (nc ^ 2 - 180 * nc - 540) / 9 := by
  ring

/-- When the shifted coefficient of s² equals w²/(2v), the potential with the cubic term −w·s³ and the quartic term v·s⁴/2 factors as (v/2)·s²·(s − w/v)². -/
theorem potential_with_cubic_term_is_perfect_square (v w s : ℝ) (hv : 0 < v) (hw : 0 < w) (hs : 0 < s) :
    w ^ 2 / (2 * v) * s ^ 2 - w * s ^ 3 + v * s ^ 4 / 2 = v / 2 * s ^ 2 * (s - w / v) ^ 2 := by
  field_simp
  ring

/-- For l > 0, the running coupling grun = gi·exp(l)/[1 + gi·(exp(l) − 1)/3] has derivative grun·(1 − grun/3) with respect to l. This is the one-loop flow equation of g for nc = ep = 1. -/
theorem running_charge_solves_flow_equation (l gi grun : ℝ) (hl : 0 < l) (hgi : 0 < gi) (hne : 1 + gi * (exp l - 1) / 3 ≠ 0)
    (egrun : grun = gi * exp l / (1 + gi * (exp l - 1) / 3)) :
    deriv (fun l ↦ gi * exp l / (1 + gi * (exp l - 1) / 3)) l = grun * (1 - grun / 3) := by
  subst egrun
  have hder : HasDerivAt (fun l ↦ gi * exp l / (1 + gi * (exp l - 1) / 3)) _ l :=
    ((hasDerivAt_id' _).exp.const_mul gi).fun_div (((((hasDerivAt_id' _).exp.sub_const 1).const_mul gi).div_const 3).const_add 1) hne
  rw [hder.deriv]
  grind

/-- For l > 0, the derivative of 3·ln[1 + gi·(exp(l) − 1)/3] with respect to l is the running coupling grun. -/
theorem antiderivative_of_running_charge (l gi grun : ℝ) (hl : 0 < l) (hgi : 0 < gi) (hne : 1 + gi * (exp l - 1) / 3 ≠ 0)
    (egrun : grun = gi * exp l / (1 + gi * (exp l - 1) / 3)) :
    deriv (fun l ↦ 3 * log (1 + gi * (exp l - 1) / 3)) l = grun := by
  subst egrun
  have hder : HasDerivAt (fun l ↦ 3 * log (1 + gi * (exp l - 1) / 3)) _ l :=
    ((((((hasDerivAt_id' _).exp.sub_const 1).const_mul gi).div_const 3).const_add 1).log hne).const_mul 3
  rw [hder.deriv]
  ring

end HalperinLubenskyMaModelAlgebraicSteps
